import Mathlib

/-!
# Modulation depth of the two-pulse electron spin echo for one spin-1/2 nucleus

An electron spin S = 1/2 is coupled to a nuclear spin I = 1/2. In the rotating frame, with the Sx and Sy terms dropped (high field), the Hamiltonian in angular frequency units is H = Ω Sz + w Iz + A Sz Iz + B Sz Ix. Here Ω is the electron offset, w the nuclear Larmor frequency, and A and B the secular and transverse hyperfine couplings. The theorems take w, A and B positive.

For electron spin projections +1/2 and −1/2, the nucleus precesses about two different axes with angular frequencies wa = √((w + A/2)² + B²/4) and wb = √((w − A/2)² + B²/4). The cosine of the angle θ between these axes is cosT = (w² − (A² + B²)/4)/(wa·wb). The echo modulation depth parameter is k = (B·w/(wa·wb))². These expressions are taken as given.
-/

open Real

namespace ModulationDepthOfTheTwoPulse

/-- With the given expressions for wa, wb, cosT and k, and wa·wb nonzero, the modulation depth parameter k equals 1 − cosT², the squared sine of the angle between the two nuclear precession axes. -/
theorem modulation_depth_eq_one_sub_cos_sq_axis_angle (w A B wa wb cosT k : ℝ) (hw : 0 < w) (hA : 0 < A) (hB : 0 < B) (hne : wa * wb ≠ 0)
    (ewa : wa = √((w + A / 2) ^ 2 + B ^ 2 / 4)) (ewb : wb = √((w - A / 2) ^ 2 + B ^ 2 / 4))
    (ecosT : cosT = (w ^ 2 - (A ^ 2 + B ^ 2) / 4) / (wa * wb))
    (ek : k = (B * w / (wa * wb)) ^ 2) :
    1 - cosT ^ 2 = k := by
  subst ek ecosT ewb ewa
  grind

/-- At the nuclear Larmor frequency w = √(A² + B²)/2, the modulation depth parameter (B·w/(wa·wb))² equals 1, for positive couplings A and B and a nonzero product of the two precession frequencies. -/
theorem modulation_depth_eq_one_at_larmor_half_hyperfine_magnitude (A B : ℝ) (hA : 0 < A) (hB : 0 < B)
    (hne : √((√(A ^ 2 + B ^ 2) / 2 + A / 2) ^ 2 + B ^ 2 / 4) * √((√(A ^ 2 + B ^ 2) / 2 - A / 2) ^ 2 + B ^ 2 / 4) ≠ 0) :
    (B * (√(A ^ 2 + B ^ 2) / 2) / (√((√(A ^ 2 + B ^ 2) / 2 + A / 2) ^ 2 + B ^ 2 / 4) * √((√(A ^ 2 + B ^ 2) / 2 - A / 2) ^ 2 + B ^ 2 / 4))) ^ 2 = 1 := by
  grind

end ModulationDepthOfTheTwoPulse
